import Mathlib

/-!
# Knock-in of an adsorbed boron layer on germanium

A germanium surface in a BF₃ plasma adsorbs boron while ions strike it. Each occupied site holds one boron atom, and the coverage is the occupied fraction of the sites. Fragments stick only on empty sites. Ions remove adsorbed boron by sputtering it off or knocking it into the germanium, where it stays; both yields per ion are proportional to the coverage, and nothing else removes boron from the layer.

Jx is the ion flux, Sx the sticking flux on the bare surface and Nx the number of adsorption sites per area. ax and bx are the numbers of boron atoms sputtered and knocked in per ion at full coverage. csx is the steady coverage, ctx the coverage at time tx after exposure of a bare surface begins, and Rx the steady number of boron atoms knocked in per area and time.
-/

open Real

namespace KnockInOfAnAdsorbedBoron

/-- The coverage that rises exponentially from zero towards its steady value satisfies the boron balance: the number of adsorbed atoms per area changes at the adsorption rate minus the rate of removal by sputtering and knock-in. -/
theorem coverage_growth_from_bare_surface_satisfies_boron_balance (Jx Sx ax bx Nx tx csx ctx : ℝ) (hJx : 0 < Jx) (hSx : 0 < Sx) (hax : 0 < ax)
    (hbx : 0 < bx) (hNx : 0 < Nx) (htx : 0 < tx) (ecsx : csx = Sx / (Sx + Jx * (ax + bx)))
    (ectx : ctx = csx * (1 - exp ((-(Sx + Jx * (ax + bx))) / Nx * tx))) :
    Nx * deriv (fun tx ↦ Sx / (Sx + Jx * (ax + bx)) * (1 - exp ((-(Sx + Jx * (ax + bx))) / Nx * tx))) tx = Sx * (1 - ctx) - Jx * (ax + bx) * ctx := by
  subst ectx ecsx
  have hder : HasDerivAt (fun tx ↦ Sx / (Sx + Jx * (ax + bx)) * (1 - exp ((-(Sx + Jx * (ax + bx))) / Nx * tx))) _ tx :=
    (((hasDerivAt_id' _).const_mul ((-(Sx + Jx * (ax + bx))) / Nx)).exp.const_sub 1).const_mul (Sx / (Sx + Jx * (ax + bx)))
  rw [hder.deriv]
  field_simp
  ring

/-- At fixed ion flux and full-coverage yields, the derivative of the logarithm of the steady knock-in rate with respect to the logarithm of the bare-surface sticking flux equals the fraction of sites that are empty in the steady state. -/
theorem doping_rate_sensitivity_to_sticking_flux_eq_empty_fraction (Jx Sx ax bx Rx csx : ℝ) (hJx : 0 < Jx) (hSx : 0 < Sx) (hax : 0 < ax) (hbx : 0 < bx)
    (eRx : Rx = Jx * bx * Sx / (Sx + Jx * (ax + bx)))
    (ecsx : csx = Sx / (Sx + Jx * (ax + bx))) :
    deriv (fun Sx ↦ Jx * bx * Sx / (Sx + Jx * (ax + bx))) Sx * Sx / Rx = 1 - csx := by
  subst ecsx eRx
  have hder : HasDerivAt (fun Sx ↦ Jx * bx * Sx / (Sx + Jx * (ax + bx))) _ Sx :=
    ((hasDerivAt_id' _).const_mul (Jx * bx)).fun_div ((hasDerivAt_id' _).add_const (Jx * (ax + bx))) (by positivity)
  rw [hder.deriv]
  field_simp

end KnockInOfAnAdsorbedBoron
